import Mathlib

/-!
# Charge sharing between a DRAM cell and its bit line

A storage capacitor of constant capacitance a is connected through a transistor to a bit line of constant capacitance b. Before the connection, the cell is at voltage u and the bit line at voltage v, both measured from ground, where the far plates of both capacitors are held. All four quantities are taken as positive. No charge leaks away or is coupled in from the gate, so the total charge on the two nodes is conserved, and they settle to the common voltage (a·u + b·v)/(a + b). Stored energy is not conserved when u and v differ. If it were wrongly taken as conserved, the square of the common voltage would be (a·u² + b·v²)/(a + b).
-/

open Real

namespace ChargeSharingBetweenADramCell

/-- The energy stored in the two capacitors before sharing exceeds the energy stored at the common voltage given by charge conservation by a·b·(u − v)²/(2(a + b)). -/
theorem stored_energy_loss_in_charge_sharing (a b u v : ℝ) (ha : 0 < a) (hb : 0 < b) (hu : 0 < u) (hv : 0 < v) :
    a * u ^ 2 / 2 + b * v ^ 2 / 2 - (a + b) * ((a * u + b * v) / (a + b)) ^ 2 / 2 = a * b * (u - v) ^ 2 / (2 * (a + b)) := by
  field_simp
  ring

/-- The squared final voltage from the mistaken energy balance exceeds the squared final voltage from charge conservation by a·b·(u − v)²/(a + b)². -/
theorem squared_voltage_excess_of_energy_balance (a b u v : ℝ) (ha : 0 < a) (hb : 0 < b) (hu : 0 < u) (hv : 0 < v) :
    (a * u ^ 2 + b * v ^ 2) / (a + b) - ((a * u + b * v) / (a + b)) ^ 2 = a * b * (u - v) ^ 2 / (a + b) ^ 2 := by
  field_simp
  ring

end ChargeSharingBetweenADramCell
